import Mathlib

/-!
# Generation–recombination noise: carrier-number variances and traps under a gate

A carrier number rises by one at rate g and falls by one at rate r. Linearising about the balance point g = r gives the stationary variance g/(r−g)′ there (prime: derivative in carrier number). In the jump identity, x is the carrier number, u = g and w = r. Elsewhere x is the electron number at balance and y the variable electron number. In the mass-action semiconductor models, rates are divided by the recombination constant; z is the hole number at balance and m the number of neutral donors at balance. For traps in a transistor channel with Boltzmann electrons, fixed Fermi level and fixed gate voltage, z instead means C_G·k_B·T/q² (gate capacitance C_G, temperature T, elementary charge q). The gate's charge–voltage relation then makes the number K of empty traps deviate from balance by y − x + z·log(y/x).
-/

open Real

namespace GenerationRecombinationNoiseCarrierNumberVariances

/-- The changes of x² in an upward and a downward jump, weighted by the generation rate u and the recombination rate w, add up to 2x(u − w) + u + w. -/
theorem rate_weighted_jumps_of_squared_number (x u w : ℝ) (hx : 0 < x) (hu : 0 < u) (hw : 0 < w) :
    u * ((x + 1) ^ 2 - x ^ 2) + w * ((x - 1) ^ 2 - x ^ 2) = 2 * x * (u - w) + u + w := by
  ring

/-- For an intrinsic semiconductor with constant generation, the scaled recombination rate x² divided by its derivative, which is the linearised variance, equals x/2. -/
theorem intrinsic_linearised_variance (x : ℝ) (hx : 0 < x) (hne : deriv (fun x ↦ x ^ 2) x ≠ 0) :
    x ^ 2 / deriv (fun x ↦ x ^ 2) x = x / 2 := by
  have hder : HasDerivAt (fun x ↦ x ^ 2) _ x :=
    (hasDerivAt_id' _).fun_pow 2
  rw [hder.deriv]
  field_simp
  ring

/-- For a near-intrinsic semiconductor with constant generation and scaled recombination rate y(y − x + z), the balance rate xz divided by the slope of the recombination rate at y = x equals xz/(x + z). -/
theorem near_intrinsic_linearised_variance (x z : ℝ) (hx : 0 < x) (hz : 0 < z) (hne : deriv (fun y ↦ y * (y - x + z)) x ≠ 0) :
    x * z / deriv (fun y ↦ y * (y - x + z)) x = x * z / (x + z) := by
  have hder : HasDerivAt (fun y ↦ y * (y - x + z)) _ x :=
    (hasDerivAt_id' _).fun_mul (((hasDerivAt_id' _).sub_const x).add_const z)
  rw [hder.deriv]
  ring

/-- For x + m uncompensated donors with scaled capture rate y² and emission rate (x²/m)(x + m − y), the balance rate x² divided by the slope of capture minus emission at y = x equals xm/(2(x + m) − x). -/
theorem uncompensated_donor_linearised_variance (x m : ℝ) (hx : 0 < x) (hm : 0 < m)
    (hne : deriv (fun y ↦ y ^ 2 - x ^ 2 / m * (x + m - y)) x ≠ 0)
    (hne1 : 2 * (x + m) - x ≠ 0) :
    x ^ 2 / deriv (fun y ↦ y ^ 2 - x ^ 2 / m * (x + m - y)) x = x * m / (2 * (x + m) - x) := by
  have hder : HasDerivAt (fun y ↦ y ^ 2 - x ^ 2 / m * (x + m - y)) _ x :=
    ((hasDerivAt_id' _).fun_pow 2).fun_sub (((hasDerivAt_id' _).const_sub (x + m)).const_mul (x ^ 2 / m))
  rw [hder.deriv]
  grind

/-- The inverse of the linearised variance in the donor model, (2(x + m) − x)/(xm), equals 2/x + 1/m. -/
theorem donor_inverse_variance_eq_sum_of_reciprocals (x m : ℝ) (hx : 0 < x) (hm : 0 < m) :
    (2 * (x + m) - x) / (x * m) = 2 / x + 1 / m := by
  field_simp
  ring

/-- The reciprocal of dK/dy, that is, the change in the free-electron number per emptied trap, equals y/(y + z). -/
theorem free_electron_change_per_emptied_trap (x y z : ℝ) (hx : 0 < x) (hy : 0 < y) (hz : 0 < z)
    (hne : deriv (fun y ↦ y - x + z * log (y / x)) y ≠ 0) :
    1 / deriv (fun y ↦ y - x + z * log (y / x)) y = y / (y + z) := by
  have hder : HasDerivAt (fun y ↦ y - x + z * log (y / x)) _ y :=
    ((hasDerivAt_id' _).sub_const x).fun_add ((((hasDerivAt_id' _).div_const x).log (by positivity)).const_mul z)
  rw [hder.deriv]
  field_simp

/-- The derivative of y/(y + z) with respect to y, multiplied by y/(y + z), equals yz/(y + z)³. This product is the chain-rule expression for the second derivative of the free-electron number with respect to the number of empty traps. -/
theorem free_electron_curvature_in_empty_traps (y z : ℝ) (hy : 0 < y) (hz : 0 < z) :
    deriv (fun y ↦ y / (y + z)) y * y / (y + z) = y * z / (y + z) ^ 3 := by
  have hder : HasDerivAt (fun y ↦ y / (y + z)) _ y :=
    (hasDerivAt_id' _).fun_div ((hasDerivAt_id' _).add_const z) (by positivity)
  rw [hder.deriv]
  field_simp
  ring

end GenerationRecombinationNoiseCarrierNumberVariances
